import Mathlib

/-!
# Skyrmion profile and wall energy in a chiral magnetic film

A skyrmion of radius R and wall width w sits in a magnetic film of thickness t with Dzyaloshinskii–Moriya interaction (DMI) and no applied field. Its magnetisation is tilted from the film normal by θ = 2 arctan(sinh p / sinh s), where s = r/w is the scaled distance from the centre and p = R/w the scaled radius. sn is sin θ, and qq is the denominator in its formula.

For R ≫ w, the energy relative to the uniform state, divided by 4πt, is approximated by the wall energy A(R/w + w/R) − πDR/2 + KwR. Here AA is the exchange stiffness A, KK the effective anisotropy constant K, Ds the DMI constant D, and dr the ratio D/D_c with D_c = 4√(AK)/π. ws and Rs are the width and radius at which the wall energy is stationary.
-/

open Real

namespace SkyrmionProfileAndWallEnergyIn

/-- The derivative of the skyrmion's tilt angle θ with respect to the scaled distance s is −sin θ · coth s, with sin θ written as 2 sinh p sinh s / (sinh² s + sinh² p). -/
theorem deriv_skyrmion_polar_angle (s p qq sn : ℝ) (hs : 0 < s) (hp : 0 < p) (eqq : qq = (sinh s) ^ 2 + (sinh p) ^ 2)
    (esn : sn = 2 * sinh p * sinh s / qq) :
    deriv (fun s ↦ 2 * arctan (sinh p / sinh s)) s = (-sn) * cosh s / sinh s := by
  subst esn eqq
  have hder : HasDerivAt (fun s ↦ 2 * arctan (sinh p / sinh s)) _ s :=
    ((hasDerivAt_const _ (sinh p)).fun_div (hasDerivAt_id' _).sinh (by positivity)).arctan.const_mul 2
  rw [hder.deriv]
  field_simp
  ring

/-- At the width w = πD/(4K) and the radius R = w/√(1 − (D/D_c)²), the wall energy equals 2A√(1 − (D/D_c)²). -/
theorem wall_energy_at_stationary_radius_and_width (AA KK dr Ds ws Rs : ℝ) (hAA : 0 < AA) (hKK : 0 < KK) (hdr : 0 < dr)
    (hne : √(1 - dr ^ 2) ≠ 0) (hne1 : Rs ≠ 0) (eDs : Ds = dr * 4 * √(AA * KK) / π)
    (ews : ws = π * Ds / (4 * KK)) (eRs : Rs = ws / √(1 - dr ^ 2)) :
    AA * (Rs / ws + ws / Rs) - π * (dr * 4 * √(AA * KK) / π) * Rs / 2 + KK * ws * Rs = 2 * AA * √(1 - dr ^ 2) := by
  subst eRs ews eDs
  grind

end SkyrmionProfileAndWallEnergyIn
